import Mathlib

/-!
# Band bending and barrier height at a grain boundary

A plane grain boundary separates two n-type grains with equal permittivity ka and uniform donor concentration nd, without applied voltage. Electrons trapped at the boundary bend the bands upward. On each side lies a layer of width W with all donors ionised and no mobile carriers; beyond it the grain is neutral. X is the distance from the boundary into the right grain, and q is the elementary charge.

The boundary states have a constant density D per area and energy, shift with the band edges and are filled up to the Fermi level. With flat bands, their neutral level lies an energy f below the Fermi level. A barrier of height E requires g·√E trapped electrons per area, where g = √(8·ka·nd)/q. Charge balance gives E = ((−g·r + √(g²r² + 4f))/2)² with r = 1/D.
-/

open Real

namespace BandBendingAndBarrierHeightAt

/-- For the parabolic band bending in the right depletion layer, the slope at the boundary multiplied by −2·ka/q² equals 2·nd·W. This is the number of ionised donors per area in the two layers together. -/
theorem boundary_slope_gives_donors_of_both_layers (W q ka nd : ℝ) (hW : 0 < W) (hq : 0 < q) (hka : 0 < ka) (hnd : 0 < nd) :
    (-2) * ka / q ^ 2 * deriv (fun X ↦ q ^ 2 * nd * (W - X) ^ 2 / (2 * ka)) 0 = 2 * nd * W := by
  have hder : HasDerivAt (fun X ↦ q ^ 2 * nd * (W - X) ^ 2 / (2 * ka)) _ 0 :=
    ((((hasDerivAt_id' _).const_sub W).fun_pow 2).const_mul (q ^ 2 * nd)).div_const (2 * ka)
  rw [hder.deriv]
  field_simp
  ring

/-- When the reciprocal density of boundary states is set to zero in the barrier formula, the barrier height equals f, the flat-band depth of the neutral level below the Fermi level. -/
theorem barrier_eq_neutral_level_depth_at_zero_inverse_density (f g : ℝ) (hf : 0 < f) (hg : 0 < g) :
    (((-g) * 0 + √(g ^ 2 * 0 ^ 2 + 4 * f)) / 2) ^ 2 = f := by
  grind

end BandBendingAndBarrierHeightAt
